import Mathlib

/-!
# Term values and doublet splittings in a ²Σ⁺–²Σ⁺ band

Each state of a ²Σ⁺–²Σ⁺ band is one unperturbed vibrational level in Hund's case (b), with spin 1/2, no hyperfine structure and Hamiltonian BN² + gN·S. B is the rotational constant, g the spin–rotation constant, and N·S = [J(J+1)−N(N+1)−3/4]/2. N is the rotational quantum number (for lines, the lower state's). T1 and T2 are the term values for total angular momentum J=N+1/2 and J=N−1/2. Bu, gu are the upper state's constants and Bl, gl the lower state's; nu is the band origin, the separation of the N=0 levels. LR1, LR2 are R-branch line positions (upper level N+1), and LP1, LP2 are P-branch positions (upper level N−1). Index 1 lines join T1 levels; index 2 lines join T2 levels. The term and line formulas are hypotheses; N and the constants are taken as positive reals.
-/

open Real

namespace TermValuesAndDoubletSplittingsIn

/-- Inserting J = N + 1/2 into BN(N+1) + g[J(J+1) − N(N+1) − 3/4]/2 gives the term value T1 = BN(N+1) + gN/2. -/
theorem term_value_for_j_eq_n_plus_half (N B g T1 : ℝ) (hN : 0 < N) (hB : 0 < B) (hg : 0 < g)
    (eT1 : T1 = B * N * (N + 1) + g * N / 2) :
    B * N * (N + 1) + g * ((N + 1 / 2) * (N + 3 / 2) - N * (N + 1) - 3 / 4) / 2 = T1 := by
  subst eT1
  ring

/-- Inserting J = N − 1/2 into BN(N+1) + g[J(J+1) − N(N+1) − 3/4]/2 gives the term value T2 = BN(N+1) − g(N+1)/2. -/
theorem term_value_for_j_eq_n_minus_half (N B g T2 : ℝ) (hN : 0 < N) (hB : 0 < B) (hg : 0 < g)
    (eT2 : T2 = B * N * (N + 1) - g * (N + 1) / 2) :
    B * N * (N + 1) + g * ((N - 1 / 2) * (N + 1 / 2) - N * (N + 1) - 3 / 4) / 2 = T2 := by
  subst eT2
  ring

/-- The term value T1 lies g(N + 1/2)/2 above BN(N+1) − g/4. -/
theorem first_term_eq_centre_plus_half_splitting (N B g T1 : ℝ) (hN : 0 < N) (hB : 0 < B) (hg : 0 < g)
    (eT1 : T1 = B * N * (N + 1) + g * N / 2) :
    T1 = B * N * (N + 1) - g / 4 + g * (N + 1 / 2) / 2 := by
  subst eT1
  ring

/-- The term value T2 lies g(N + 1/2)/2 below BN(N+1) − g/4. -/
theorem second_term_eq_centre_minus_half_splitting (N B g T2 : ℝ) (hN : 0 < N) (hB : 0 < B) (hg : 0 < g)
    (eT2 : T2 = B * N * (N + 1) - g * (N + 1) / 2) :
    T2 = B * N * (N + 1) - g / 4 - g * (N + 1 / 2) / 2 := by
  subst eT2
  ring

/-- The R-branch doublet splitting LR1 − LR2 equals (gu − gl)(N + 1/2) + gu. -/
theorem r_branch_doublet_splitting (N Bu Bl gu gl nu LR1 LR2 : ℝ) (hN : 0 < N) (hBu : 0 < Bu) (hBl : 0 < Bl) (hgu : 0 < gu)
    (hgl : 0 < gl) (hnu : 0 < nu)
    (eLR1 : LR1 = nu + Bu * (N + 1) * (N + 2) + gu * (N + 1) / 2 - Bl * N * (N + 1) - gl * N / 2)
    (eLR2 : LR2 = nu + Bu * (N + 1) * (N + 2) - gu * (N + 2) / 2 - Bl * N * (N + 1) + gl * (N + 1) / 2) :
    LR1 - LR2 = (gu - gl) * (N + 1 / 2) + gu := by
  subst eLR2 eLR1
  ring

/-- The P-branch doublet splitting LP1 − LP2 equals (gu − gl)(N + 1/2) − gu. -/
theorem p_branch_doublet_splitting (N Bu Bl gu gl nu LP1 LP2 : ℝ) (hN : 0 < N) (hBu : 0 < Bu) (hBl : 0 < Bl) (hgu : 0 < gu)
    (hgl : 0 < gl) (hnu : 0 < nu)
    (eLP1 : LP1 = nu + Bu * (N - 1) * N + gu * (N - 1) / 2 - Bl * N * (N + 1) - gl * N / 2)
    (eLP2 : LP2 = nu + Bu * (N - 1) * N - gu * N / 2 - Bl * N * (N + 1) + gl * (N + 1) / 2) :
    LP1 - LP2 = (gu - gl) * (N + 1 / 2) - gu := by
  subst eLP2 eLP1
  ring

/-- Reversing the signs of both spin–rotation constants in the formula for LR1 and replacing the band origin by nu − (gu − gl)/2 gives the position LR2. -/
theorem sign_reversal_with_origin_shift_maps_r1_to_r2 (N Bu Bl gu gl nu LR2 : ℝ) (hN : 0 < N) (hBu : 0 < Bu) (hBl : 0 < Bl) (hgu : 0 < gu)
    (hgl : 0 < gl) (hnu : 0 < nu)
    (eLR2 : LR2 = nu + Bu * (N + 1) * (N + 2) - gu * (N + 2) / 2 - Bl * N * (N + 1) + gl * (N + 1) / 2) :
    nu - (gu - gl) / 2 + Bu * (N + 1) * (N + 2) - gu * (N + 1) / 2 - Bl * N * (N + 1) + gl * N / 2 = LR2 := by
  subst eLR2
  ring

/-- Reversing the signs of both spin–rotation constants in the formula for LP1 and replacing the band origin by nu − (gu − gl)/2 gives the position LP2. -/
theorem sign_reversal_with_origin_shift_maps_p1_to_p2 (N Bu Bl gu gl nu LP2 : ℝ) (hN : 0 < N) (hBu : 0 < Bu) (hBl : 0 < Bl) (hgu : 0 < gu)
    (hgl : 0 < gl) (hnu : 0 < nu)
    (eLP2 : LP2 = nu + Bu * (N - 1) * N - gu * N / 2 - Bl * N * (N + 1) + gl * (N + 1) / 2) :
    nu - (gu - gl) / 2 + Bu * (N - 1) * N - gu * (N - 1) / 2 - Bl * N * (N + 1) + gl * N / 2 = LP2 := by
  subst eLP2
  ring

/-- The mean of the R and P doublet splittings at the same N equals (gu − gl)(N + 1/2). -/
theorem mean_splitting_gives_spin_rotation_difference (N Bu Bl gu gl nu LP1 LP2 LR1 LR2 : ℝ) (hN : 0 < N) (hBu : 0 < Bu) (hBl : 0 < Bl)
    (hgu : 0 < gu) (hgl : 0 < gl) (hnu : 0 < nu)
    (eLP1 : LP1 = nu + Bu * (N - 1) * N + gu * (N - 1) / 2 - Bl * N * (N + 1) - gl * N / 2)
    (eLP2 : LP2 = nu + Bu * (N - 1) * N - gu * N / 2 - Bl * N * (N + 1) + gl * (N + 1) / 2)
    (eLR1 : LR1 = nu + Bu * (N + 1) * (N + 2) + gu * (N + 1) / 2 - Bl * N * (N + 1) - gl * N / 2)
    (eLR2 : LR2 = nu + Bu * (N + 1) * (N + 2) - gu * (N + 2) / 2 - Bl * N * (N + 1) + gl * (N + 1) / 2) :
    (LR1 - LR2 + LP1 - LP2) / 2 = (gu - gl) * (N + 1 / 2) := by
  subst eLR2 eLR1 eLP2 eLP1
  ring

/-- Half the difference between the R and P doublet splittings at the same N equals the upper-state spin–rotation constant gu. -/
theorem half_difference_of_splittings_eq_upper_spin_rotation_constant (N Bu Bl gu gl nu LP1 LP2 LR1 LR2 : ℝ) (hN : 0 < N) (hBu : 0 < Bu) (hBl : 0 < Bl)
    (hgu : 0 < gu) (hgl : 0 < gl) (hnu : 0 < nu)
    (eLP1 : LP1 = nu + Bu * (N - 1) * N + gu * (N - 1) / 2 - Bl * N * (N + 1) - gl * N / 2)
    (eLP2 : LP2 = nu + Bu * (N - 1) * N - gu * N / 2 - Bl * N * (N + 1) + gl * (N + 1) / 2)
    (eLR1 : LR1 = nu + Bu * (N + 1) * (N + 2) + gu * (N + 1) / 2 - Bl * N * (N + 1) - gl * N / 2)
    (eLR2 : LR2 = nu + Bu * (N + 1) * (N + 2) - gu * (N + 2) / 2 - Bl * N * (N + 1) + gl * (N + 1) / 2) :
    (LR1 - LR2 - LP1 + LP2) / 2 = gu := by
  subst eLR2 eLR1 eLP2 eLP1
  ring

/-- The centre of the R doublet lies 4Bu(N + 1/2) above the centre of the P doublet at the same N. -/
theorem doublet_centre_separation_gives_upper_rotational_constant (N Bu Bl gu gl nu LP1 LP2 LR1 LR2 : ℝ) (hN : 0 < N) (hBu : 0 < Bu) (hBl : 0 < Bl)
    (hgu : 0 < gu) (hgl : 0 < gl) (hnu : 0 < nu)
    (eLP1 : LP1 = nu + Bu * (N - 1) * N + gu * (N - 1) / 2 - Bl * N * (N + 1) - gl * N / 2)
    (eLP2 : LP2 = nu + Bu * (N - 1) * N - gu * N / 2 - Bl * N * (N + 1) + gl * (N + 1) / 2)
    (eLR1 : LR1 = nu + Bu * (N + 1) * (N + 2) + gu * (N + 1) / 2 - Bl * N * (N + 1) - gl * N / 2)
    (eLR2 : LR2 = nu + Bu * (N + 1) * (N + 2) - gu * (N + 2) / 2 - Bl * N * (N + 1) + gl * (N + 1) / 2) :
    (LR1 + LR2 - LP1 - LP2) / 2 = 4 * Bu * (N + 1 / 2) := by
  subst eLR2 eLR1 eLP2 eLP1
  ring

/-- The centres of the R and P doublets at the same N add up to 2[nu + Bu − (gu − gl)/4] + 2(Bu − Bl)N(N+1). -/
theorem sum_of_doublet_centres (N Bu Bl gu gl nu LP1 LP2 LR1 LR2 : ℝ) (hN : 0 < N) (hBu : 0 < Bu) (hBl : 0 < Bl)
    (hgu : 0 < gu) (hgl : 0 < gl) (hnu : 0 < nu)
    (eLP1 : LP1 = nu + Bu * (N - 1) * N + gu * (N - 1) / 2 - Bl * N * (N + 1) - gl * N / 2)
    (eLP2 : LP2 = nu + Bu * (N - 1) * N - gu * N / 2 - Bl * N * (N + 1) + gl * (N + 1) / 2)
    (eLR1 : LR1 = nu + Bu * (N + 1) * (N + 2) + gu * (N + 1) / 2 - Bl * N * (N + 1) - gl * N / 2)
    (eLR2 : LR2 = nu + Bu * (N + 1) * (N + 2) - gu * (N + 2) / 2 - Bl * N * (N + 1) + gl * (N + 1) / 2) :
    (LR1 + LR2 + LP1 + LP2) / 2 = 2 * (nu + Bu - (gu - gl) / 4) + 2 * (Bu - Bl) * N * (N + 1) := by
  subst eLR2 eLR1 eLP2 eLP1
  ring

end TermValuesAndDoubletSplittingsIn
